import Mathlib

/-!
# Excess stress on a threading dislocation in a strained layer

A compressed, fully strained layer and its substrate form one isotropic elastic medium with shear modulus gs, Poisson ratio v and first Lamé parameter lame. Compression counts as positive: em is the in-plane biaxial strain, ezz the strain normal to the layer. A threading dislocation arm crosses the layer of thickness t and leaves a misfit dislocation at the interface as it glides. The Burgers vector has length B and makes 60° with the misfit line and with the in-interface normal to that line. The core parameter a1 sets the inner cutoff radius B/a1 of the line energy. Friction, surface steps and other dislocations are neglected. The excess stress sx is the biaxial stress that would by itself exert the net force on the arm: the layer stress 2·gs·(1 + v)·em/(1 − v) minus the line term kk·log(a1·t/B)/t, with kk the line-term coefficient.
-/

open Real

namespace ExcessStressOnAThreadingDislocation

/-- With the normal strain ezz = −2·v·em/(1 − v), Hooke's law gives zero stress normal to the layer. -/
theorem normal_stress_eq_zero (gs v em ezz lame : ℝ) (hgs : 0 < gs) (hv : 0 < v) (hem : 0 < em) (hne : 1 - v ≠ 0)
    (hne1 : 1 - 2 * v ≠ 0) (eezz : ezz = (-2) * v * em / (1 - v))
    (elame : lame = 2 * gs * v / (1 - 2 * v)) :
    2 * gs * ezz + lame * (2 * em + ezz) = 0 := by
  subst elame eezz
  field_simp
  ring

/-- With the same normal strain, Hooke's law gives the in-plane stress 2·gs·(1 + v)·em/(1 − v). -/
theorem in_plane_stress_eq (gs v em ezz lame : ℝ) (hgs : 0 < gs) (hv : 0 < v) (hem : 0 < em) (hne : 1 - v ≠ 0)
    (hne1 : 1 - 2 * v ≠ 0) (eezz : ezz = (-2) * v * em / (1 - v))
    (elame : lame = 2 * gs * v / (1 - 2 * v)) :
    2 * gs * em + lame * (2 * em + ezz) = 2 * gs * (1 + v) * em / (1 - v) := by
  subst elame eezz
  field_simp
  ring

/-- The derivative of the excess stress with respect to the layer thickness t, at fixed strain, is kk·(log(a1·t/B) − 1)/t². -/
theorem deriv_excess_stress_thickness (gs v em B t a1 kk : ℝ) (hgs : 0 < gs) (hv : 0 < v) (hem : 0 < em) (hB : 0 < B)
    (ht : 0 < t) (ha1 : 0 < a1) (hne : 2 * π * (1 - v) ≠ 0) (hne1 : 1 - v ≠ 0)
    (ekk : kk = gs * B * (1 - v / 4) / (2 * π * (1 - v))) :
    deriv (fun t ↦ 2 * gs * (1 + v) * em / (1 - v) - gs * B * (1 - v / 4) / (2 * π * (1 - v)) * log (a1 * t / B) / t) t = kk * (log (a1 * t / B) - 1) / t ^ 2 := by
  subst ekk
  have hder : HasDerivAt (fun t ↦ 2 * gs * (1 + v) * em / (1 - v) - gs * B * (1 - v / 4) / (2 * π * (1 - v)) * log (a1 * t / B) / t) _ t :=
    ((((((hasDerivAt_id' _).const_mul a1).div_const B).log (by positivity)).const_mul (gs * B * (1 - v / 4) / (2 * π * (1 - v)))).fun_div (hasDerivAt_id' _) (by positivity)).const_sub (2 * gs * (1 + v) * em / (1 - v))
  rw [hder.deriv]
  field_simp
  ring

/-- Halving the in-plane strain at fixed thickness changes the excess stress by −gs·(1 + v)·em/(1 − v), which is minus half the original layer stress. -/
theorem excess_stress_change_of_half_strain (gs v em B t a1 kk sx : ℝ) (hgs : 0 < gs) (hv : 0 < v) (hem : 0 < em) (hB : 0 < B)
    (ht : 0 < t) (ha1 : 0 < a1) (hne : 2 * π * (1 - v) ≠ 0) (hne1 : 1 - v ≠ 0)
    (ekk : kk = gs * B * (1 - v / 4) / (2 * π * (1 - v)))
    (esx : sx = 2 * gs * (1 + v) * em / (1 - v) - kk * log (a1 * t / B) / t) :
    2 * gs * (1 + v) * (em / 2) / (1 - v) - gs * B * (1 - v / 4) / (2 * π * (1 - v)) * log (a1 * t / B) / t - sx = (-gs) * (1 + v) * em / (1 - v) := by
  subst esx ekk
  ring

/-- Lowering the shear modulus by one tenth, at fixed Poisson ratio, strain and thickness, changes the excess stress by −sx/10. -/
theorem excess_stress_change_of_shear_modulus_reduced_by_tenth (gs v em B t a1 kk sx : ℝ) (hgs : 0 < gs) (hv : 0 < v) (hem : 0 < em) (hB : 0 < B)
    (ht : 0 < t) (ha1 : 0 < a1) (hne : 2 * π * (1 - v) ≠ 0) (hne1 : 1 - v ≠ 0)
    (ekk : kk = gs * B * (1 - v / 4) / (2 * π * (1 - v)))
    (esx : sx = 2 * gs * (1 + v) * em / (1 - v) - kk * log (a1 * t / B) / t) :
    2 * (9 * gs / 10) * (1 + v) * em / (1 - v) - 9 * gs / 10 * B * (1 - v / 4) / (2 * π * (1 - v)) * log (a1 * t / B) / t - sx = (-sx) / 10 := by
  subst esx ekk
  ring

end ExcessStressOnAThreadingDislocation
